import Mathlib

/-!
# Superexchange in a Cu–X–Cu cluster: the singlet cubic and the sixth-order coefficient

Two holes occupy a Cu–X–Cu chain (X is O or F) with one orbital per site, Cu–X hopping t, charge-transfer energy Δ>0 and on-site repulsions U_d (Cu) and U_p (ligand). The superexchange J is the lowest triplet energy minus the lowest singlet energy, and x=t²/Δ².

Two results are taken as given. In the minimal cluster (U_d=∞, U_p=0), the lowest singlet energy E is determined by the lowest root of the singlet cubic ε(ε−1)(ε−2)−2x(ε−2)−4xε, where ε=E/Δ. At finite repulsions, J=J₄(1−κx+…), where J₄ is the term of fourth order in t and κ=6−a+2(4/om²+2/u²)/a.

Here u=U_d/Δ, om=(2Δ+U_p)/Δ is the cost of two ligand holes in units of Δ, and a=4/om+2/u. The variable eta means ε−1 in the first theorem and ε+2x in the second.
-/

open Real

namespace SuperexchangeInACuXCu

/-- Substituting ε = eta + 1 in the singlet cubic of the minimal cluster gives eta³ − (1 + 6x)·eta − 2x, which has no quadratic term. -/
theorem singlet_cubic_depressed_form (x eta : ℝ) (hx : 0 < x) :
    (eta + 1) * (eta + 1 - 1) * (eta + 1 - 2) - 2 * x * (eta + 1 - 2) - 4 * x * (eta + 1) = eta ^ 3 - (1 + 6 * x) * eta - 2 * x := by
  ring

/-- Substituting ε = −2x + eta in the singlet cubic of the minimal cluster gives −8x³ + (2 + 6x + 12x²)·eta − (3 + 6x)·eta² + eta³. -/
theorem singlet_cubic_shifted_by_second_order_energy (x eta : ℝ) (hx : 0 < x) :
    (eta - 2 * x) * (eta - 2 * x - 1) * (eta - 2 * x - 2) - 2 * x * (eta - 2 * x - 2) - 4 * x * (eta - 2 * x) = (-8) * x ^ 3 + (2 + 6 * x + 12 * x ^ 2) * eta - (3 + 6 * x) * eta ^ 2 + eta ^ 3 := by
  ring

/-- The expression (1 + 6x)³ − 27x², a quarter of the discriminant of the singlet cubic, equals 216x³ + 81x² + 18x + 1. -/
theorem singlet_cubic_quarter_discriminant_expanded (x : ℝ) (hx : 0 < x) :
    (1 + 6 * x) ^ 3 - 27 * x ^ 2 = 216 * x ^ 3 + 81 * x ^ 2 + 18 * x + 1 := by
  ring

/-- For positive u and om, the coefficient κ = 6 − a + 2(4/om² + 2/u²)/a in the relative sixth-order correction −κx to J equals 6 − (4/om)(u + 2·om)/(2u + om). -/
theorem sixth_order_coefficient_closed_form (u om a : ℝ) (hu : 0 < u) (hom : 0 < om) (ea : a = 4 / om + 2 / u) :
    6 - a + 2 * (4 / om ^ 2 + 2 / u ^ 2) / a = 6 - 4 / om * (u + 2 * om) / (2 * u + om) := by
  subst ea
  field_simp
  ring

end SuperexchangeInACuXCu
